import Mathlib

/-!
# A Hubbard site in Zeeman and pseudospin fields: Pfaffian and even-parity probability

A Hubbard site has Hamiltonian H = U(n↑ − ½)(n↓ − ½) + 2h·S + 2d·η, with spin S, charge pseudospin η, and energy vectors h = (hx, hy, hz), d = (dx, dy, dz). The last two terms equal (i/2) Σ_{a<b} Aab g_a g_b, with Majorana operators g₁ = c↑ + c↑†, g₂ = i(c↑† − c↑), and g₃, g₄ likewise for ↓. The expressions for the coefficients A12, …, A34 are premises.

In equilibrium with a reservoir at inverse temperature β, the even-parity probability w is taken to have odds w/(1 − w) = exp(−βU/2) cosh(β|d|)/cosh(β|h|). At h = d = 0 the odds are rs = exp(−βU/2), with probability w₀. With Cs = cosh(βv), a Zeeman term hz = v gives odds rs/Cs (probability w₁), and a level shift dz = v gives odds rs·Cs (probability w₂).
-/

open Real

namespace AHubbardSiteInZeemanAnd

/-- With the given expressions for the Majorana coefficients, the Pfaffian A12·A34 − A13·A24 + A14·A23 equals |d|² − |h|². -/
theorem pfaffian_eq_d_squared_minus_h_squared (hx hy hz dx dy dz A12 A13 A14 A23 A24 A34 : ℝ) (eA12 : A12 = dz + hz)
    (eA13 : A13 = (-dy) - hy) (eA14 : A14 = hx - dx) (eA23 : A23 = (-hx) - dx)
    (eA24 : A24 = dy - hy) (eA34 : A34 = dz - hz) :
    A12 * A34 - A13 * A24 + A14 * A23 = dx ^ 2 + dy ^ 2 + dz ^ 2 - hx ^ 2 - hy ^ 2 - hz ^ 2 := by
  subst eA34 eA24 eA23 eA14 eA13 eA12
  ring

/-- For positive rs and Cs, the rise of the even-parity probability under the level shift and its fall under a Zeeman term of equal strength satisfy (w₂ − w₀)(1 + rs·Cs) = (w₀ − w₁)(Cs + rs). -/
theorem level_shift_rise_vs_zeeman_fall_of_even_probability (rs Cs : ℝ) (hrs : 0 < rs) (hCs : 0 < Cs) :
    (rs * Cs / (1 + rs * Cs) - rs / (1 + rs)) * (1 + rs * Cs) = (rs / (1 + rs) - rs / Cs / (1 + rs / Cs)) * (Cs + rs) := by
  field_simp
  ring

/-- In the ratio (Cs + rs)/(1 + rs·Cs) of the level-shift rise to the Zeeman fall, the numerator minus the denominator equals (Cs − 1)(1 − rs). -/
theorem response_ratio_numerator_minus_denominator (rs Cs : ℝ) (hrs : 0 < rs) (hCs : 0 < Cs) :
    Cs + rs - (1 + rs * Cs) = (Cs - 1) * (1 - rs) := by
  ring

end AHubbardSiteInZeemanAnd
